import Mathlib

/-!
# Polarization energy and permittivity dependence of a Pekar polaron

An electron in a polar oxide, treated as an isotropic continuum, is bound by the static, classical ionic polarization it induces. The relative permittivities are ei (high-frequency) and es = ei + chi (static), where chi is the ionic susceptibility. The effective permittivity kb satisfies 1/kb = 1/ei − 1/es. Energy densities are multiplied by the vacuum permittivity ε₀, and fields are represented by their magnitudes at one point, taken as parallel. Dd is the electron's displacement field, and p is the screened longitudinal polarization, so the ionic polarization is ei·p. The field energy density is (Dd − ei·p)²/(2·ei), and the short-range restoring energy density is (ei·p)²/(2·chi). A Gaussian trial state gives the binding energy (m*/mₑ)(1/ei − 1/es)²Eₕ/(6π), with m*/mₑ the ratio of band mass to free electron mass and Eₕ the Hartree energy; the last two theorems differentiate its permittivity factor. All variables are positive.
-/

open Real

namespace PolarizationEnergyAndPermittivityDependenceOf

/-- The field plus restoring energy density, less the polarization-independent term Dd²/(2·ei), equals the coupling −Dd·p plus p²/2 divided by the difference of reciprocal permittivities 1/ei − 1/(ei + chi). -/
theorem energy_density_in_screened_polarization (ei chi Dd p : ℝ) (hei : 0 < ei) (hchi : 0 < chi) (hDd : 0 < Dd) (hp : 0 < p)
    (hne : 2 * (1 / ei - 1 / (ei + chi)) ≠ 0) :
    (Dd - ei * p) ^ 2 / (2 * ei) + (ei * p) ^ 2 / (2 * chi) - Dd ^ 2 / (2 * ei) = (-Dd) * p + p ^ 2 / (2 * (1 / ei - 1 / (ei + chi))) := by
  grind

/-- The polarization energy density −Dd·p + kb·p²/2 equals kb/2 times the squared deviation of p from Dd/kb, minus Dd²/(2·kb). -/
theorem polarization_energy_completed_square (Dd p kb : ℝ) (hDd : 0 < Dd) (hp : 0 < p) (hkb : 0 < kb) :
    (-Dd) * p + kb * p ^ 2 / 2 = kb * (p - Dd / kb) ^ 2 / 2 - Dd ^ 2 / (2 * kb) := by
  field_simp
  ring

/-- At fixed ei, the static permittivity es times the derivative of the factor (1/ei − 1/es)² with respect to es equals 2(1/ei − 1/es)/es. -/
theorem binding_factor_sensitivity_to_static_permittivity (ei es : ℝ) (hei : 0 < ei) (hes : 0 < es) :
    es * deriv (fun es ↦ (1 / ei - 1 / es) ^ 2) es = 2 * (1 / ei - 1 / es) / es := by
  have hder : HasDerivAt (fun es ↦ (1 / ei - 1 / es) ^ 2) _ es :=
    (((hasDerivAt_const _ 1).fun_div (hasDerivAt_id' _) (by positivity)).const_sub (1 / ei)).fun_pow 2
  rw [hder.deriv]
  grind

/-- At fixed es, the high-frequency permittivity ei times the derivative of the factor (1/ei − 1/es)² with respect to ei equals −2(1/ei − 1/es)/ei. -/
theorem binding_factor_sensitivity_to_high_frequency_permittivity (ei es : ℝ) (hei : 0 < ei) (hes : 0 < es) :
    ei * deriv (fun ei ↦ (1 / ei - 1 / es) ^ 2) ei = (-2) * (1 / ei - 1 / es) / ei := by
  have hder : HasDerivAt (fun ei ↦ (1 / ei - 1 / es) ^ 2) _ ei :=
    (((hasDerivAt_const _ 1).fun_div (hasDerivAt_id' _) (by positivity)).sub_const (1 / es)).fun_pow 2
  rw [hder.deriv]
  grind

end PolarizationEnergyAndPermittivityDependenceOf
